import Mathlib

/-!
# Steady etch per cycle with incomplete half-cycles

Each etch cycle has a modification step, which converts the fraction a of the unmodified surface sites, and a removal step, which clears the fraction b of the modified sites. Both fractions are the same in every cycle. Each cleared site exposes a fresh, unmodified one, and all cleared sites take away equal volumes. The retention factor (1 − a)(1 − b) is the fraction of any deviation from the steady surface composition that remains after one cycle. The saturated etch per cycle is the one for a = b = 1.

The reduced dose x of the modification step is the conversion probability per radical at an unmodified site times the radical flux times the step time, divided by the number of sites per unit area, so that a = 1 − exp(−x). The response factor x/(4 sinh²(x/2)), times the ratio of steady to saturated etch per cycle, is the logarithmic response of the steady etch per cycle to x at fixed b.
-/

open Real

namespace SteadyEtchPerCycleWithIncomplete

/-- One minus the retention factor (1 − a)(1 − b) equals a + b − ab. -/
theorem one_sub_retention_factor_eq (a b : ℝ) (ha : 0 < a) (hb : 0 < b) :
    1 - (1 - a) * (1 - b) = a + b - a * b := by
  ring

/-- The ratio of the saturated to the steady etch per cycle, (a + b − ab)/(ab), equals 1/a + 1/b − 1. -/
theorem saturated_to_steady_etch_ratio_eq (a b : ℝ) (ha : 0 < a) (hb : 0 < b) :
    (a + b - a * b) / (a * b) = 1 / a + 1 / b - 1 := by
  field_simp
  ring

/-- For x > 0, the derivative of the response factor x/(4 sinh²(x/2)) with respect to the reduced dose x is (1 − x coth(x/2))/(4 sinh²(x/2)). -/
theorem deriv_dose_response_factor (x : ℝ) (hx : 0 < x) :
    deriv (fun x ↦ x / (4 * (sinh (x / 2)) ^ 2)) x = (1 - x * cosh (x / 2) / sinh (x / 2)) / (4 * (sinh (x / 2)) ^ 2) := by
  have hder : HasDerivAt (fun x ↦ x / (4 * (sinh (x / 2)) ^ 2)) _ x :=
    (hasDerivAt_id' _).fun_div ((((hasDerivAt_id' _).div_const 2).sinh.fun_pow 2).const_mul 4) (by positivity)
  rw [hder.deriv]
  field_simp
  ring

end SteadyEtchPerCycleWithIncomplete
